import Mathlib

/-!
# The d contribution to the bonding of CO on a ruthenium surface

An upright CO molecule on a ruthenium surface couples to metal d states, all at energy x. Its filled 5σ level lies below them at e1, its two empty 2π orbitals above them at e2, with energies counted from a zero below all three levels. The fractional filling of the d states is g, so each d orbital holds 2g electrons. The coupling energy to the d states is w for 5σ and v for each 2π orbital, measured from the mean of the two coupled levels. D = x − e1 is the separation of the d and 5σ levels. Overlap equals −al times coupling, with al a positive constant. Occupations stay fixed when the coupling is switched on, and the energy change is the sum of the level shifts weighted with them, to second order in coupling and first order in overlap.
-/

open Real

namespace TheDContributionToTheBonding

/-- In the 5σ channel, two electrons times the shift of the lower level plus 2g electrons times the shift of the upper level equals an attraction term with the factor 1 − g plus an overlap term with the factor 1 + g. -/
theorem sigma_channel_energy_eq_attraction_add_overlap_cost (w D g al : ℝ) (hw : 0 < w) (hD : 0 < D) (hg : 0 < g) (hal : 0 < al) :
    2 * ((-w ^ 2) / D + al * w ^ 2) + 2 * g * (w ^ 2 / D + al * w ^ 2) = (-2) * (1 - g) * w ^ 2 / D + 2 * (1 + g) * al * w ^ 2 := by
  ring

/-- The derivative of the summed 2π and 5σ attraction terms with respect to the d level energy x is −4gv²/(e2 − x)² + 2(1 − g)w²/(x − e1)². -/
theorem deriv_attraction_terms_wrt_d_level (v w x g e1 e2 : ℝ) (hv : 0 < v) (hw : 0 < w) (hx : 0 < x) (hg : 0 < g) (he1 : 0 < e1)
    (he2 : 0 < e2) (hne : e2 - x ≠ 0) (hne1 : x - e1 ≠ 0) (hne2 : (e2 - x) ^ 2 ≠ 0)
    (hne3 : (x - e1) ^ 2 ≠ 0) :
    deriv (fun x ↦ (-4) * g * v ^ 2 / (e2 - x) - 2 * (1 - g) * w ^ 2 / (x - e1)) x = (-4) * g * v ^ 2 / (e2 - x) ^ 2 + 2 * (1 - g) * w ^ 2 / (x - e1) ^ 2 := by
  have hder : HasDerivAt (fun x ↦ (-4) * g * v ^ 2 / (e2 - x) - 2 * (1 - g) * w ^ 2 / (x - e1)) _ x :=
    ((hasDerivAt_const _ ((-4) * g * v ^ 2)).fun_div ((hasDerivAt_id' _).const_sub e2) hne).fun_sub ((hasDerivAt_const _ (2 * (1 - g) * w ^ 2)).fun_div ((hasDerivAt_id' _).sub_const e1) hne1)
  rw [hder.deriv]
  ring

end TheDContributionToTheBonding
